import Mathlib

/-!
# Measuring a free-energy slope under a bias: errors of two estimates

A coordinate with the dimension of length diffuses, overdamped, on a free-energy profile under a known bias potential. Ds is its constant diffusion coefficient, kT the thermal energy, Ds/kT the mobility and fs the local slope of the profile.

In an umbrella window the bias is a spring of constant ks, and the profile is taken as quadratic, with slope fs and curvature (second derivative) g at the spring's centre. In equilibrium the mean spring force, which serves to estimate the slope, is then ks·fs/(ks + g).

The slope can also be estimated from recorded displacements. A time step of duration eps is assumed to produce the displacement r = −Ds·eps·(fs + w)/kT + √(2·Ds·eps)·z, where w is the derivative of the bias potential with respect to the coordinate at the step's start, and z is a standard Gaussian number. The theorems are algebraic identities for these expressions.
-/

open Real

namespace MeasuringAFreeEnergySlopeUnder

/-- For positive spring constant and positive curvature, the mean spring force ks·fs/(ks + g) minus the true slope fs equals −g·fs/(ks + g). -/
theorem mean_spring_force_minus_slope (ks g fs : ℝ) (hks : 0 < ks) (hg : 0 < g) :
    ks * fs / (ks + g) - fs = (-g) * fs / (ks + g) := by
  field_simp
  ring

/-- For positive kT, Ds and eps, the slope estimate −(r + Ds·eps·w/kT)·kT/(Ds·eps) from a single displacement r equals the true slope fs minus the noise term √(2·Ds·eps)·kT·z/(Ds·eps). The bias gradient w cancels. -/
theorem single_step_slope_estimate_eq_slope_minus_noise (kT Ds eps z fs w : ℝ) (hkT : 0 < kT) (hDs : 0 < Ds) (heps : 0 < eps) :
    (-((-Ds) * eps * (fs + w) / kT + √(2 * Ds * eps) * z + Ds * eps * w / kT)) * kT / (Ds * eps) = fs - √(2 * Ds * eps) * kT * z / (Ds * eps) := by
  field_simp
  ring

end MeasuringAFreeEnergySlopeUnder
